import Mathlib

/-!
# Diffusion of fluorine atoms with loss through a converted oxide layer

Fluorine atoms enter a converted oxide layer at its top surface, diffuse downward and are partly lost on the way to the untouched SiO₂ underneath. Transport is one-dimensional and steady, and follows Fick's law with a constant diffusion coefficient d. The loss rate per volume is k times the concentration of free F atoms, with constant k. Atoms that reach the buried interface react at once, so the concentration there is zero.

The depth z runs from 0 at the top of the layer to x at the buried interface, so x is the layer thickness. cs is the concentration of free F atoms just inside the top surface, and L = √(d/k) is the length set by diffusion and loss. The concentration profile is cs · sinh((x − z)/L) / sinh(x/L). Flux counts as positive downward.
-/

open Real

namespace DiffusionOfFluorineAtomsWithLoss

/-- At depth z = 0, the concentration profile takes the value cs. -/
theorem concentration_at_top_surface (x L cs : ℝ) (hx : 0 < x) (hL : 0 < L) (hcs : 0 < cs) :
    cs * sinh ((x - 0) / L) / sinh (x / L) = cs := by
  field_simp
  ring

/-- For the given concentration profile, the Fick's-law flux at the buried interface z = x, which is −d times the derivative of the concentration with respect to z, equals d · cs / (L · sinh(x/L)). -/
theorem flux_at_buried_interface (x L d cs : ℝ) (hx : 0 < x) (hL : 0 < L) (hd : 0 < d) (hcs : 0 < cs) :
    (-d) * deriv (fun z ↦ cs * sinh ((x - z) / L) / sinh (x / L)) x = d * cs / (L * sinh (x / L)) := by
  have hder : HasDerivAt (fun z ↦ cs * sinh ((x - z) / L) / sinh (x / L)) _ x :=
    ((((hasDerivAt_id' _).const_sub x).div_const L).sinh.const_mul cs).div_const (sinh (x / L))
  rw [hder.deriv]
  simp
  ring

end DiffusionOfFluorineAtomsWithLoss
